import Mathlib

/-!
# Duty cycle of a lamellar block copolymer film after swelling of one block

A film of upright lamellae on a flat substrate alternates between P2VP, which takes up a platinum salt, and a second block. The duty cycle is the width of the P2VP line divided by the pitch; it is f before loading. Loading multiplies the P2VP volume by G at an intermediate stage and by g at the end. The length of the lines is fixed. Unless stated otherwise, the second block keeps its volume, both blocks share one height and the pitch is constant.

For the rates during loading, p is the current duty cycle, gam the relative growth rate of the P2VP volume and kap that of the pitch. For the variants of the final state, r is the height of the P2VP divided by that of the second block, and q is the volume factor of the second block.
-/

open Real

namespace DutyCycleOfALamellarBlock

/-- The duty cycle f·G/(1 − f + f·G), differentiated with respect to G and multiplied by G, equals the duty cycle times one minus the duty cycle. -/
theorem duty_cycle_logistic_in_log_volume_factor (f G : ℝ) (hf : 0 < f) (hG : 0 < G) (hne : 1 - f + f * G ≠ 0) :
    G * deriv (fun G ↦ f * G / (1 - f + f * G)) G = f * G / (1 - f + f * G) * (1 - f * G / (1 - f + f * G)) := by
  have hder : HasDerivAt (fun G ↦ f * G / (1 - f + f * G)) _ G :=
    ((hasDerivAt_id' _).const_mul f).fun_div (((hasDerivAt_id' _).const_mul f).const_add (1 - f)) hne
  rw [hder.deriv]
  grind

/-- The loaded duty cycle f·g/(1 − f + f·g) minus the starting value f equals f·(1 − f)·(g − 1)/(1 − f + f·g). -/
theorem duty_cycle_shift_eq (f g : ℝ) (hf : 0 < f) (hg : 0 < g) (hne : 1 - f + f * g ≠ 0) :
    f * g / (1 - f + f * g) - f = f * (1 - f) * (g - 1) / (1 - f + f * g) := by
  field_simp
  ring

/-- With gam·p − kap as the relative growth rate of the height, subtracting this rate and the pitch rate kap from gam leaves gam·(1 − p), the relative rate of change of the duty cycle. -/
theorem duty_cycle_relative_rate_with_changing_pitch (gam kap p : ℝ) (hgam : 0 < gam) (hkap : 0 < kap) (hp : 0 < p) :
    gam - (gam * p - kap) - kap = gam * (1 - p) := by
  ring

/-- For a P2VP line r times as high as the second block, the duty cycle (f·g/r)/(1 − f + f·g/r) corresponds to a ratio of P2VP width to second-block width of g·f/(r·(1 − f)). -/
theorem line_width_ratio_with_unequal_heights (f g r : ℝ) (hf : 0 < f) (hg : 0 < g) (hr : 0 < r)
    (hne : 1 - f * g / r / (1 - f + f * g / r) ≠ 0) (hne1 : 1 - f + f * g / r ≠ 0)
    (hne2 : r * (1 - f) ≠ 0) :
    f * g / r / (1 - f + f * g / r) / (1 - f * g / r / (1 - f + f * g / r)) = g * f / (r * (1 - f)) := by
  grind

/-- If the second block changes its volume by the factor q, the duty cycle f·g/(q·(1 − f) + f·g) corresponds to a ratio of P2VP width to second-block width of g·f/(q·(1 − f)). -/
theorem line_width_ratio_with_both_volumes_changing (f g q : ℝ) (hf : 0 < f) (hg : 0 < g) (hq : 0 < q)
    (hne : 1 - f * g / (q * (1 - f) + f * g) ≠ 0) (hne1 : q * (1 - f) + f * g ≠ 0)
    (hne2 : q * (1 - f) ≠ 0) :
    f * g / (q * (1 - f) + f * g) / (1 - f * g / (q * (1 - f) + f * g)) = g * f / (q * (1 - f)) := by
  grind

end DutyCycleOfALamellarBlock
